import Mathlib

/-!
# Turn-off tail current of a non-punch-through IGBT

After turn-off at constant voltage, a non-punch-through IGBT carries a tail current Isy fed by the charge Qs stored in its base. The base is quasi-neutral and in high-level injection, its carrier profile is linear to leading order, and no electrons enter at the depletion edge. Ws is the base width from collector junction to depletion edge, As the area, Ds the hole diffusivity, Da the ambipolar diffusivity, ns the intrinsic density, ts the high-level lifetime, qs the elementary charge and P the hole density at the collector junction. Electrons enter the collector with the current Is·P²/ns², also written k·Qs. With Iₖ = qs²·As²·Ds·ns²/(Is·ts), s is time divided by ts, y the current divided by its starting value, u the starting current divided by Iₖ, v = 1/u and w = exp(−s).
-/

open Real

namespace TurnOffTailCurrentOfA

/-- The rate of change of the stored charge due to recombination and collector injection, multiplied by 4·Ds/Ws², equals −(Isy/ts)·(1 + Isy/Iₖ). -/
theorem current_decay_rate_from_charge_loss (Qs Ws As Ds ns Is ts qs Isy : ℝ) (hQs : 0 < Qs) (hWs : 0 < Ws) (hAs : 0 < As)
    (hDs : 0 < Ds) (hns : 0 < ns) (hIs : 0 < Is) (hts : 0 < ts) (hqs : 0 < qs)
    (eIsy : Isy = 4 * Ds * Qs / Ws ^ 2) :
    4 * Ds / Ws ^ 2 * ((-Qs) / ts - 4 * Is * Qs ^ 2 / (qs * As * Ws * ns) ^ 2) = (-Isy) / ts * (1 + Isy * Is * ts / (qs ^ 2 * As ^ 2 * Ds * ns ^ 2)) := by
  subst eIsy
  field_simp
  ring

/-- The closed form y = 1/((1 + u)·exp(s) − u) for the relative tail current has the derivative −y·(1 + u·y) with respect to s. -/
theorem tail_current_satisfies_rate_law (s u y : ℝ) (hs : 0 < s) (hu : 0 < u) (hne : (1 + u) * exp s - u ≠ 0)
    (ey : y = 1 / ((1 + u) * exp s - u)) :
    deriv (fun s ↦ 1 / ((1 + u) * exp s - u)) s = (-y) * (1 + u * y) := by
  subst ey
  have hder : HasDerivAt (fun s ↦ 1 / ((1 + u) * exp s - u)) _ s :=
    (hasDerivAt_const _ 1).fun_div (((hasDerivAt_id' _).exp.const_mul (1 + u)).sub_const u) hne
  rw [hder.deriv]
  field_simp
  ring

/-- At s = 0 the closed form for the relative tail current equals 1. -/
theorem tail_current_initial_value (u : ℝ) (hu : 0 < u) (hne : (1 + u) * exp 0 - u ≠ 0) :
    1 / ((1 + u) * exp 0 - u) = 1 := by
  norm_num

/-- For the closed-form tail, the current in units of Iₖ, u·y, divided by 1 + u·y, equals u/(1 + u) times exp(−s). -/
theorem tail_current_ratio_decays_exponentially (s u y : ℝ) (hs : 0 < s) (hu : 0 < u) (hne : (1 + u) * exp s - u ≠ 0)
    (hne1 : 1 + u * y ≠ 0) (ey : y = 1 / ((1 + u) * exp s - u)) :
    u * y / (1 + u * y) = u / (1 + u) * exp (-s) := by
  subst ey
  simp only [Real.exp_add, Real.exp_sub, Real.exp_neg]
  field_simp
  ring

/-- At fixed s, the derivative of the relative tail current with respect to u at u = 0 is −exp(−s)·(1 − exp(−s)). -/
theorem small_starting_current_first_order_coefficient (s : ℝ) (hs : 0 < s) (hne : (1 + 0) * exp s - 0 ≠ 0) :
    deriv (fun u ↦ 1 / ((1 + u) * exp s - u)) 0 = (-exp (-s)) * (1 - exp (-s)) := by
  have hder : HasDerivAt (fun u ↦ 1 / ((1 + u) * exp s - u)) _ 0 :=
    (hasDerivAt_const _ 1).fun_div ((((hasDerivAt_id' _).const_add 1).mul_const (exp s)).fun_sub (hasDerivAt_id' _)) (by positivity)
  rw [hder.deriv]
  simp only [Real.exp_add, Real.exp_sub, Real.exp_neg]
  field_simp
  ring

/-- At fixed s, the tail current in units of Iₖ, written as a function of v, has the derivative −exp(s)/(exp(s) − 1)² at v = 0. -/
theorem large_starting_current_first_order_coefficient (s : ℝ) (hs : 0 < s) (hne : (1 + 0) * exp s - 1 ≠ 0) (hne1 : (exp s - 1) ^ 2 ≠ 0) :
    deriv (fun v ↦ 1 / ((1 + v) * exp s - 1)) 0 = (-exp s) / (exp s - 1) ^ 2 := by
  have hder : HasDerivAt (fun v ↦ 1 / ((1 + v) * exp s - 1)) _ 0 :=
    (hasDerivAt_const _ 1).fun_div ((((hasDerivAt_id' _).const_add 1).mul_const (exp s)).sub_const 1) (by positivity)
  rw [hder.deriv]
  ring

/-- The relative tail current, written as a function of w, has the derivative 1/(1 + u) at w = 0. This is the coefficient of exp(−s) in the late tail. -/
theorem late_tail_amplitude (u : ℝ) (hu : 0 < u) (hne : 1 + u - u * 0 ≠ 0) :
    deriv (fun w ↦ w / (1 + u - u * w)) 0 = 1 / (1 + u) := by
  have hder : HasDerivAt (fun w ↦ w / (1 + u - u * w)) _ 0 :=
    (hasDerivAt_id' _).fun_div (((hasDerivAt_id' _).const_mul u).const_sub (1 + u)) (by positivity)
  rw [hder.deriv]
  field_simp
  ring

/-- The hole profile with the first-order correction for collector injection takes the value P at the collector junction. -/
theorem corrected_hole_profile_at_collector_junction (Ws k P Da : ℝ) (hWs : 0 < Ws) (hk : 0 < k) (hP : 0 < P) (hDa : 0 < Da) :
    P / Ws * (1 + k * Ws ^ 2 / (6 * Da)) * (Ws - 0) - k * P * (Ws - 0) ^ 3 / (6 * Da * Ws) = P := by
  field_simp
  ring

end TurnOffTailCurrentOfA
